import Mathlib

/-!
# Boys localisation of a filled s–p shell: the s weights of the hybrids

One s orbital and m p orbitals (m = 1, 2, 3), real, orthonormal, doubly occupied and with their usual parities about a common centre, are mixed orthogonally into m + 1 hybrids. Each p orbital is assumed linked to s by the same position matrix element d ≠ 0 along its own axis. Boys localisation maximises B, the sum of the squared distances of the hybrids' centroids from the centre. A hybrid with s weight w (its squared s coefficient) contributes 4d²w(1 − w), and the weights sum to 1. In the theorems, da, db and dc are the s weights of the first, second and third hybrid, as far as needed; the last hybrid's weight is written as 1 minus the others. Each left side is Σ w(1 − w) = B/(4d²). The identities hold for all real values of the variables.
-/

open Real

namespace BoysLocalisationOfAFilledS

/-- For two hybrids with s weights da and 1 − da, the sum of w(1 − w), which is 2·da·(1 − da), equals 1/2 minus the squared deviations of the two weights from 1/2. -/
theorem sp_weight_sum_eq_half_sub_squared_deviations (da : ℝ) :
    2 * da * (1 - da) = 1 / 2 - (da - 1 / 2) ^ 2 - (1 - da - 1 / 2) ^ 2 := by
  ring

/-- For three hybrids with s weights da, db and 1 − da − db, the sum of w(1 − w) equals 2/3 minus the squared deviations of the three weights from 1/3. -/
theorem sp2_weight_sum_eq_two_thirds_sub_squared_deviations (da db : ℝ) :
    da * (1 - da) + db * (1 - db) + (1 - da - db) * (da + db) = 2 / 3 - (da - 1 / 3) ^ 2 - (db - 1 / 3) ^ 2 - (1 - da - db - 1 / 3) ^ 2 := by
  ring

/-- For four hybrids with s weights da, db, dc and 1 − da − db − dc, the sum of w(1 − w) equals 3/4 minus the squared deviations of the four weights from 1/4. -/
theorem sp3_weight_sum_eq_three_quarters_sub_squared_deviations (da db dc : ℝ) :
    da * (1 - da) + db * (1 - db) + dc * (1 - dc) + (1 - da - db - dc) * (da + db + dc) = 3 / 4 - (da - 1 / 4) ^ 2 - (db - 1 / 4) ^ 2 - (dc - 1 / 4) ^ 2 - (1 - da - db - dc - 1 / 4) ^ 2 := by
  ring

end BoysLocalisationOfAFilledS
